import Mathlib

/-!
# Metastability in a flip-flop chain: effective resolution constant and duty-cycle dependence of the gain

A synchronizer is a chain of identical flip-flops, each a master latch followed by a slave latch. The clock has period P and is high for the fraction q of it. Near balance, a latch's voltage deviation grows exponentially: the master's with time constant a while the clock is high, the slave's with time constant b while it is low. A transparent latch is assumed to copy the preceding voltage with unit gain and a fixed delay: da from master to slave, db from slave to next master (both are times, not differentials). Provided qP > da and (1 − q)P > db, one period multiplies the deviation by exp(G), where G = (qP − da)/a + ((1 − q)P − db)/b. The effective resolution constant is the reciprocal of q/a + (1 − q)/b; for q = 1/2 it is the harmonic mean 2ab/(a + b).
-/

open Real

namespace MetastabilityInAFlipFlopChain

/-- For positive master and slave regeneration constants a and b, their arithmetic mean minus their harmonic mean equals (a − b)²/(2(a + b)). -/
theorem arithmetic_minus_harmonic_mean_of_regeneration_constants (a b : ℝ) (ha : 0 < a) (hb : 0 < b) :
    (a + b) / 2 - 2 * a * b / (a + b) = (a - b) ^ 2 / (2 * (a + b)) := by
  field_simp
  ring

/-- At fixed clock period, regeneration constants and transfer delays, the derivative of the one-period gain exponent G with respect to the clock's high fraction q is P(1/a − 1/b). -/
theorem gain_exponent_derivative_wrt_duty_cycle (P q a b da db : ℝ) (hP : 0 < P) (hq : 0 < q) (ha : 0 < a) (hb : 0 < b) (hda : 0 < da)
    (hdb : 0 < db) :
    deriv (fun q ↦ (q * P - da) / a + ((1 - q) * P - db) / b) q = P * (1 / a - 1 / b) := by
  have hder : HasDerivAt (fun q ↦ (q * P - da) / a + ((1 - q) * P - db) / b) _ q :=
    ((((hasDerivAt_id' _).mul_const P).sub_const da).div_const a).fun_add (((((hasDerivAt_id' _).const_sub 1).mul_const P).sub_const db).div_const b)
  rw [hder.deriv]
  ring

end MetastabilityInAFlipFlopChain
